import Mathlib

/-!
# Threshold shift from radial relaxation of electrons in a gate-all-around cell

A coaxial memory cell consists of channel, tunnel oxide, nitride, blocking oxide and gate. The nitride stores electrons, charge −Q per length. A cylindrical sheet of them raises the threshold voltage by Q divided by its capacitance per length to the gate. During storage, channel and gate have equal potential, the oxides insulate, the nitride is ohmic (conductivity σ, permittivity ε_N), and the electrons start at its inner face.

x and xb are a dielectric shell's inner and outer radii, ee its absolute permittivity. u, v, w are the reciprocal capacitances per length of tunnel oxide, nitride and blocking oxide. y is the fraction of electrons at the nitride's outer face, the rest remaining at the inner face; xt is this fraction at time t, with t in units of ε_N/σ. lamN is the total charge per length inside a cylinder within the nitride, divided by Q.
-/

open Real

namespace ThresholdShiftFromRadialRelaxationOf

/-- The reciprocal capacitance per length of a uniform cylindrical shell, ln(xb/x)/(2π·ee), has derivative −1/(2π·ee·x) with respect to the inner radius x. -/
theorem shell_reciprocal_capacitance_deriv_inner_radius (x xb ee : ℝ) (hx : 0 < x) (hxb : 0 < xb) (hee : 0 < ee) :
    deriv (fun x ↦ log (xb / x) / (2 * π * ee)) x = (-1) / (2 * π * ee * x) := by
  have hder : HasDerivAt (fun x ↦ log (xb / x) / (2 * π * ee)) _ x :=
    (((hasDerivAt_const _ xb).fun_div (hasDerivAt_id' _) (by positivity)).log (by positivity)).div_const (2 * π * ee)
  rw [hder.deriv]
  field_simp
  ring

/-- If lamN = (y(u + w) − u)/(u + v + w), the potential differences across the three layers sum to zero. The condition is written with lamN + 1 − y for the induced channel charge per length divided by Q, and with the term −w moved to the right side. -/
theorem enclosed_charge_satisfies_zero_voltage_condition (u v w y lamN : ℝ) (hu : 0 < u) (hv : 0 < v) (hw : 0 < w) (hy : 0 < y)
    (elamN : lamN = (y * (u + w) - u) / (u + v + w)) :
    (lamN + 1 - y) * u + lamN * v + (lamN + 1 - y) * w = w := by
  subst elamN
  field_simp
  ring

/-- The fraction xt = u/(u + w)·(1 − exp(−t(u + w)/(u + v + w))) satisfies the rate equation of ohmic relaxation: its derivative with respect to t is −(xt(u + w) − u)/(u + v + w), which is −lamN at y = xt. -/
theorem exponential_relaxation_solves_rate_equation (u v w t xt : ℝ) (hu : 0 < u) (hv : 0 < v) (hw : 0 < w) (ht : 0 < t)
    (ext : xt = u / (u + w) * (1 - exp ((-t) * (u + w) / (u + v + w)))) :
    deriv (fun t ↦ u / (u + w) * (1 - exp ((-t) * (u + w) / (u + v + w)))) t = (-(xt * (u + w) - u)) / (u + v + w) := by
  subst ext
  have hder : HasDerivAt (fun t ↦ u / (u + w) * (1 - exp ((-t) * (u + w) / (u + v + w)))) _ t :=
    ((((hasDerivAt_id' _).fun_neg.mul_const (u + w)).div_const (u + v + w)).exp.const_sub 1).const_mul (u / (u + w))
  rw [hder.deriv]
  field_simp
  ring

/-- With a fraction y of the electrons moved to the nitride's outer face, the threshold shift divided by Q is (1 − y)(v + w) + y·w. This equals the value for a sheet that stays at the inner face and loses the fraction y·v/(v + w) of its electrons. -/
theorem outward_transfer_gives_same_shift_as_charge_loss (v w y : ℝ) (hv : 0 < v) (hw : 0 < w) (hy : 0 < y) :
    (1 - y) * (v + w) + y * w = (1 - y * v / (v + w)) * (v + w) := by
  field_simp
  ring

end ThresholdShiftFromRadialRelaxationOf
